import Mathlib

/-!
# Electric-field drift in a random Cu–Ni alloy

In a random Cu–Ni solid solution, atoms move by exchange with vacancies under a uniform electric field E. Composition, temperature, stress and vacancy concentration are uniform. The force on an atom of species i is Zᵢ e E, with e > 0 and Zᵢ the effective valence (Z_Cu ≠ 0), and Manning's random-alloy relation gives the kinetic coefficients.

x is the atomic fraction of Ni, r = D_Ni/D_Cu the ratio of the tracer diffusivities in the alloy, z = Z_Ni/Z_Cu the valence ratio, and f the tracer correlation factor of a pure element on the same lattice. kap = (1 − f)/f is the vacancy-wind coefficient, and w = x r/(1 − x + x r) is the weight of Ni in the diffusivity-weighted mean valence. uCu and uNi are the drift velocities relative to the lattice, each divided by D_Cu Z_Cu e E/(kT).
-/

open Real

namespace ElectricFieldDriftInARandom

/-- The mean of the scaled Cu and Ni drift velocities, weighted by atomic fraction, equals (1 − x + x r z)/f. -/
theorem mean_scaled_velocity (x r f z kap w uCu uNi : ℝ) (hx : 0 < x) (hr : 0 < r) (hf : 0 < f)
    (hne : 1 - x + x * r ≠ 0) (ekap : kap = (1 - f) / f) (ew : w = x * r / (1 - x + x * r))
    (euCu : uCu = 1 / f + kap * w * (z - 1))
    (euNi : uNi = r * (z / f - kap * (1 - w) * (z - 1))) :
    (1 - x) * uCu + x * uNi = (1 - x + x * r * z) / f := by
  subst euNi euCu ew ekap
  field_simp
  ring

/-- At x = 0, the expression for the scaled Ni drift velocity equals r (z + kap). -/
theorem ni_velocity_at_zero_ni_fraction (r f z kap : ℝ) (hr : 0 < r) (hf : 0 < f) (hne : 1 - 0 + 0 * r ≠ 0)
    (ekap : kap = (1 - f) / f) :
    r * (z / f - (1 - f) / f * (1 - 0 * r / (1 - 0 + 0 * r)) * (z - 1)) = r * (z + kap) := by
  subst ekap
  field_simp
  ring

/-- The derivative of the scaled Cu drift velocity with respect to the Ni fraction x, taken at x = 0, is kap r (z − 1). -/
theorem cu_velocity_slope_at_zero_ni_fraction (r f z kap : ℝ) (hr : 0 < r) (hf : 0 < f) (hne : 1 - 0 + 0 * r ≠ 0)
    (ekap : kap = (1 - f) / f) :
    deriv (fun x ↦ 1 / f + (1 - f) / f * (x * r / (1 - x + x * r)) * (z - 1)) 0 = kap * r * (z - 1) := by
  subst ekap
  have hder : HasDerivAt (fun x ↦ 1 / f + (1 - f) / f * (x * r / (1 - x + x * r)) * (z - 1)) _ 0 :=
    (((((hasDerivAt_id' _).mul_const r).fun_div (((hasDerivAt_id' _).const_sub 1).fun_add ((hasDerivAt_id' _).mul_const r)) (by positivity)).const_mul ((1 - f) / f)).mul_const (z - 1)).const_add (1 / f)
  rw [hder.deriv]
  ring

/-- The derivative of the scaled Ni drift velocity with respect to the Ni fraction x, taken at x = 0, is kap r² (z − 1). -/
theorem ni_velocity_slope_at_zero_ni_fraction (r f z kap : ℝ) (hr : 0 < r) (hf : 0 < f) (hne : 1 - 0 + 0 * r ≠ 0)
    (ekap : kap = (1 - f) / f) :
    deriv (fun x ↦ r * (z / f - (1 - f) / f * (1 - x * r / (1 - x + x * r)) * (z - 1))) 0 = kap * r ^ 2 * (z - 1) := by
  subst ekap
  have hder : HasDerivAt (fun x ↦ r * (z / f - (1 - f) / f * (1 - x * r / (1 - x + x * r)) * (z - 1))) _ 0 :=
    (((((((hasDerivAt_id' _).mul_const r).fun_div (((hasDerivAt_id' _).const_sub 1).fun_add ((hasDerivAt_id' _).mul_const r)) (by positivity)).const_sub 1).const_mul ((1 - f) / f)).mul_const (z - 1)).const_sub (z / f)).const_mul r
  rw [hder.deriv]
  ring

/-- At x = 1, the expression for the scaled Cu drift velocity equals 1 + kap z. -/
theorem cu_velocity_at_unit_ni_fraction (r f z kap : ℝ) (hr : 0 < r) (hf : 0 < f) (hne : 1 - 1 + 1 * r ≠ 0)
    (ekap : kap = (1 - f) / f) :
    1 / f + (1 - f) / f * (1 * r / (1 - 1 + 1 * r)) * (z - 1) = 1 + kap * z := by
  subst ekap
  field_simp
  ring

/-- The derivative of the scaled Cu drift velocity with respect to the Ni fraction x, taken at x = 1, is kap (z − 1)/r. -/
theorem cu_velocity_slope_at_unit_ni_fraction (r f z kap : ℝ) (hr : 0 < r) (hf : 0 < f) (hne : 1 - 1 + 1 * r ≠ 0)
    (ekap : kap = (1 - f) / f) :
    deriv (fun x ↦ 1 / f + (1 - f) / f * (x * r / (1 - x + x * r)) * (z - 1)) 1 = kap * (z - 1) / r := by
  subst ekap
  have hder : HasDerivAt (fun x ↦ 1 / f + (1 - f) / f * (x * r / (1 - x + x * r)) * (z - 1)) _ 1 :=
    (((((hasDerivAt_id' _).mul_const r).fun_div (((hasDerivAt_id' _).const_sub 1).fun_add ((hasDerivAt_id' _).mul_const r)) (by positivity)).const_mul ((1 - f) / f)).mul_const (z - 1)).const_add (1 / f)
  rw [hder.deriv]
  field_simp
  ring

/-- The derivative of the scaled Ni drift velocity with respect to the Ni fraction x, taken at x = 1, is kap (z − 1). -/
theorem ni_velocity_slope_at_unit_ni_fraction (r f z kap : ℝ) (hr : 0 < r) (hf : 0 < f) (hne : 1 - 1 + 1 * r ≠ 0)
    (ekap : kap = (1 - f) / f) :
    deriv (fun x ↦ r * (z / f - (1 - f) / f * (1 - x * r / (1 - x + x * r)) * (z - 1))) 1 = kap * (z - 1) := by
  subst ekap
  have hder : HasDerivAt (fun x ↦ r * (z / f - (1 - f) / f * (1 - x * r / (1 - x + x * r)) * (z - 1))) _ 1 :=
    (((((((hasDerivAt_id' _).mul_const r).fun_div (((hasDerivAt_id' _).const_sub 1).fun_add ((hasDerivAt_id' _).mul_const r)) (by positivity)).const_sub 1).const_mul ((1 - f) / f)).mul_const (z - 1)).const_sub (z / f)).const_mul r
  rw [hder.deriv]
  field_simp
  ring

/-- The linear form (1 − x)/r equals the Cu weight 1 − w in the mean valence times the factor 1 + (1 − x)(1/r − 1). -/
theorem ni_rich_linear_form_vs_cu_weight (x r w : ℝ) (hx : 0 < x) (hr : 0 < r) (hne : 1 - x + x * r ≠ 0)
    (ew : w = x * r / (1 - x + x * r)) :
    (1 - x) / r = (1 - w) * (1 + (1 - x) * (1 / r - 1)) := by
  subst ew
  field_simp
  ring

/-- The derivative of the scaled Cu drift velocity with respect to the diffusivity ratio r, taken at r = 0, is kap (z − 1) x/(1 − x). -/
theorem cu_velocity_slope_at_zero_diffusivity_ratio (x f z kap : ℝ) (hx : 0 < x) (hf : 0 < f) (hne : 1 - x + x * 0 ≠ 0) (hne1 : 1 - x ≠ 0)
    (ekap : kap = (1 - f) / f) :
    deriv (fun r ↦ 1 / f + (1 - f) / f * (x * r / (1 - x + x * r)) * (z - 1)) 0 = kap * (z - 1) * x / (1 - x) := by
  subst ekap
  have hder : HasDerivAt (fun r ↦ 1 / f + (1 - f) / f * (x * r / (1 - x + x * r)) * (z - 1)) _ 0 :=
    (((((hasDerivAt_id' _).const_mul x).fun_div (((hasDerivAt_id' _).const_mul x).const_add (1 - x)) (by positivity)).const_mul ((1 - f) / f)).mul_const (z - 1)).const_add (1 / f)
  rw [hder.deriv]
  field_simp
  ring

/-- The valence ratio −kap (1 − w)/(1 + kap w), at which the Ni velocity vanishes, minus the ratio −(1 − w)/w, at which the vacancy flux vanishes, equals (1 − w)/(w (1 + kap w)). -/
theorem ni_reversal_minus_vacancy_flux_reversal (x r f kap w : ℝ) (hx : 0 < x) (hr : 0 < r) (hf : 0 < f) (hne : 1 - x + x * r ≠ 0)
    (hne1 : 1 + kap * w ≠ 0) (hne2 : w ≠ 0) (hne3 : w * (1 + kap * w) ≠ 0)
    (ekap : kap = (1 - f) / f) (ew : w = x * r / (1 - x + x * r)) :
    (-kap) * (1 - w) / (1 + kap * w) + (1 - w) / w = (1 - w) / (w * (1 + kap * w)) := by
  subst ew ekap
  grind

/-- The valence ratio −(1 − w)/w, at which the vacancy flux vanishes, minus the ratio −(1 + kap (1 − w))/(kap w), at which the Cu velocity vanishes, equals 1/(kap w). -/
theorem vacancy_flux_reversal_minus_cu_reversal (x r f kap w : ℝ) (hx : 0 < x) (hr : 0 < r) (hf : 0 < f) (hne : 1 - x + x * r ≠ 0)
    (hne1 : w ≠ 0) (hne2 : kap * w ≠ 0) (ekap : kap = (1 - f) / f)
    (ew : w = x * r / (1 - x + x * r)) :
    (-(1 - w)) / w + (1 + kap * (1 - w)) / (kap * w) = 1 / (kap * w) := by
  subst ew ekap
  grind

end ElectricFieldDriftInARandom
